import Mathlib

/-!
# Darwin interaction of two moving charges: vector potential, mass identities and the Hamiltonian for circular orbits

Two classical point charges q₁, q₂ interact through order 1/c²; κ = q₁q₂/(4πε₀). The vector from charge 2 to charge 1 is (x, y, z), components taken positive, with length Rs and direction n. Charge 1 has velocity w = (wx, wy, wz), charge 2 has u = (ux, uy, uz); ndu = n·u, ndw = n·w, uw = u·w. (Avx, Avy, Avz) is charge 2's Coulomb-gauge vector potential at charge 1, divided by q₂/(4πε₀c²). LD is the Lagrangian's Darwin interaction divided by κ/c².

The masses are m1, m2, with reduced mass mus and etas = mus/(m1+m2). For attraction, Ks = −κ. Js is the angular momentum, cs = c, rr the separation, xi = rr/r₀ with r₀ = Js²/(mus·Ks), and pp = Js/rr. Hcirc is the Darwin Hamiltonian, without rest energies, at zero total and radial momentum. These expressions are taken as given.
-/

open Real

namespace DarwinInteractionOfTwoMovingCharges

/-- The scalar product of the velocity w of charge 1 with the scaled Coulomb-gauge vector potential of charge 2 is the scaled Darwin interaction [u·w + (n·u)(n·w)]/(2·Rs). -/
theorem velocity_dot_vector_potential_eq_darwin_interaction (x y z ux uy uz wx wy wz Rs ndu Avx Avy Avz ndw uw LD : ℝ) (hx : 0 < x) (hy : 0 < y)
    (hz : 0 < z) (eRs : Rs = √(x ^ 2 + y ^ 2 + z ^ 2))
    (endu : ndu = (x * ux + y * uy + z * uz) / Rs)
    (eAvx : Avx = (ux + x * ndu / Rs) / (2 * Rs))
    (eAvy : Avy = (uy + y * ndu / Rs) / (2 * Rs))
    (eAvz : Avz = (uz + z * ndu / Rs) / (2 * Rs))
    (endw : ndw = (x * wx + y * wy + z * wz) / Rs) (euw : uw = ux * wx + uy * wy + uz * wz)
    (eLD : LD = (uw + ndu * ndw) / (2 * Rs)) :
    wx * Avx + wy * Avy + wz * Avz = LD := by
  subst eLD euw endw eAvz eAvy eAvx endu eRs
  ring

/-- The scaled Darwin interaction is the sum of the unretarded magnetic term u·w/Rs and the retardation term −[u·w − (n·u)(n·w)]/(2·Rs). -/
theorem darwin_interaction_eq_magnetic_plus_retardation (x y z ux uy uz wx wy wz Rs ndu ndw uw LD : ℝ) (hx : 0 < x) (hy : 0 < y) (hz : 0 < z)
    (eRs : Rs = √(x ^ 2 + y ^ 2 + z ^ 2)) (endu : ndu = (x * ux + y * uy + z * uz) / Rs)
    (endw : ndw = (x * wx + y * wy + z * wz) / Rs) (euw : uw = ux * wx + uy * wy + uz * wz)
    (eLD : LD = (uw + ndu * ndw) / (2 * Rs)) :
    uw / Rs - (uw - ndu * ndw) / (2 * Rs) = LD := by
  subst eLD euw endw endu eRs
  ring

/-- The squares of the mass fractions m1/(m1 + m2) and m2/(m1 + m2) add up to 1 − 2·etas. -/
theorem sum_of_squared_mass_fractions (m1 m2 etas : ℝ) (hm1 : 0 < m1) (hm2 : 0 < m2) (eetas : etas = m1 * m2 / (m1 + m2) ^ 2) :
    (m1 ^ 2 + m2 ^ 2) / (m1 + m2) ^ 2 = 1 - 2 * etas := by
  subst eetas
  field_simp
  ring

/-- The mass factor 1/m1³ + 1/m2³ of the quartic kinetic term equals (1 − 3·etas)/mus³. -/
theorem sum_of_inverse_cubed_masses (m1 m2 etas mus : ℝ) (hm1 : 0 < m1) (hm2 : 0 < m2)
    (eetas : etas = m1 * m2 / (m1 + m2) ^ 2) (emus : mus = m1 * m2 / (m1 + m2)) :
    1 / m1 ^ 3 + 1 / m2 ^ 3 = (1 - 3 * etas) / mus ^ 3 := by
  subst emus eetas
  field_simp
  ring

/-- The mass factor 1/(m1·m2) of the Darwin interaction in the Hamiltonian equals etas/mus². -/
theorem inverse_product_of_masses (m1 m2 etas mus : ℝ) (hm1 : 0 < m1) (hm2 : 0 < m2)
    (eetas : etas = m1 * m2 / (m1 + m2) ^ 2) (emus : mus = m1 * m2 / (m1 + m2)) :
    1 / (m1 * m2) = etas / mus ^ 2 := by
  subst emus eetas
  field_simp

/-- For attracting charges at zero total and radial momentum, the Darwin Hamiltonian equals mus·Ks²/Js² times 1/(2·xi²) − 1/xi − β²·[(1 − 3·etas)/(8·xi⁴) + etas/(2·xi³)], where β = Ks/(Js·cs). -/
theorem darwin_hamiltonian_at_zero_radial_momentum_in_scaled_radius (m1 m2 Js Ks cs xi mus rr pp Hcirc etas : ℝ) (hm1 : 0 < m1) (hm2 : 0 < m2) (hJs : 0 < Js)
    (hKs : 0 < Ks) (hcs : 0 < cs) (hxi : 0 < xi) (emus : mus = m1 * m2 / (m1 + m2))
    (err : rr = xi * Js ^ 2 / (mus * Ks)) (epp : pp = Js / rr)
    (eHcirc : Hcirc = pp ^ 2 / (2 * m1) + pp ^ 2 / (2 * m2) - pp ^ 4 * (1 / m1 ^ 3 + 1 / m2 ^ 3) / (8 * cs ^ 2) - Ks / rr - (-Ks) * (-pp ^ 2) / (2 * m1 * m2 * cs ^ 2 * rr))
    (eetas : etas = m1 * m2 / (m1 + m2) ^ 2) :
    Hcirc = mus * Ks ^ 2 / Js ^ 2 * (1 / (2 * xi ^ 2) - 1 / xi - (Ks / (Js * cs)) ^ 2 * ((1 - 3 * etas) / (8 * xi ^ 4) + etas / (2 * xi ^ 3))) := by
  subst eetas eHcirc epp err emus
  field_simp
  ring

end DarwinInteractionOfTwoMovingCharges
